import Mathlib

/-!
# Displacement and electrostatic energy of a short-circuited ferroelectric film

A uniformly polarised ferroelectric film of thickness t lies between two electrodes joined by a wire. There is no free charge in the film or at its interfaces, and no contact potential difference between the electrodes. The background permittivity kb (relative to ε₀) covers every polarisation not contained in p. The polarisation p is thus only the ferroelectric part, counted from the nonpolar state; it is normal to the film and positive towards the top electrode. Along the same direction, fE is ε₀ times the electric field in the film, and fD = kb·fE + p is the electric displacement. Both electrodes screen linearly with the effective screening length l, defined by the potential drop l·fD/ε₀ across one electrode. The depolarising field of the short-circuited film enters as a premise: fE = −2·l·p/(t + 2·kb·l).
-/

open Real

namespace DisplacementAndElectrostaticEnergyOfA

/-- With the depolarising field of the short-circuited film, the electric displacement is p·t/(t + 2·kb·l). -/
theorem displacement_of_short_circuited_film (l t kb p fE fD : ℝ) (hl : 0 < l) (ht : 0 < t) (hkb : 0 < kb) (hp : 0 < p)
    (efE : fE = (-2) * l * p / (t + 2 * kb * l)) (efD : fD = kb * fE + p) :
    fD = p * t / (t + 2 * kb * l) := by
  subst efD efE
  field_simp
  ring

/-- The field energy of the background and the energy stored in the two electrodes, each per area and multiplied by ε₀, add up to l·p²·t/(t + 2·kb·l). -/
theorem background_and_electrode_energy_sum (l t kb p fE fD : ℝ) (hl : 0 < l) (ht : 0 < t) (hkb : 0 < kb) (hp : 0 < p)
    (efE : fE = (-2) * l * p / (t + 2 * kb * l)) (efD : fD = kb * fE + p) :
    t * kb * fE ^ 2 / 2 + l * fD ^ 2 = l * p ^ 2 * t / (t + 2 * kb * l) := by
  subst efD efE
  field_simp
  ring

end DisplacementAndElectrostaticEnergyOfA
